import Mathlib

/-!
# Crack growth from load relaxation of a double cantilever: elastic frame and yielding at the tip

A silica to titanium nitride interface is opened as a double cantilever. The imposed displacement is then held, and the load falls as the crack grows. Here p is the opening force, a the crack length from load line to tip, and k = 1/D₁ + 1/D₂ the sum of the arms' reciprocal bending stiffnesses. Slender, linear elastic arms clamped at the tip have the compliance k·a³/3. Two variants are considered. With a loading frame of constant compliance cs in series, the total displacement is p·(cs + k·a³/3). With arms that yield at the tip, the opening is assumed to be k·p·(a + b)³/3, where b is a constant length added to a. For either displacement u(p, a), the theorems evaluate −(∂u/∂p)/(∂u/∂a). At fixed u, this ratio is da/dp, and multiplying it by the load rate dp/dt gives the crack velocity.
-/

open Real

namespace CrackGrowthFromLoadRelaxationOf

/-- For the total displacement u = p·(cs + k·a³/3) of frame and specimen, with p, a, k, cs positive and ∂u/∂a ≠ 0, the ratio −(∂u/∂p)/(∂u/∂a) equals −a/(3p) times the factor 1 + cs/(k·a³/3). This factor is one plus the ratio of frame compliance to specimen compliance. -/
theorem crack_length_change_per_load_with_elastic_frame (p a k cs : ℝ) (hp : 0 < p) (ha : 0 < a) (hk : 0 < k) (hcs : 0 < cs)
    (hne : deriv (fun a ↦ p * (cs + k * a ^ 3 / 3)) a ≠ 0) :
    (-deriv (fun p ↦ p * (cs + k * a ^ 3 / 3)) p) / deriv (fun a ↦ p * (cs + k * a ^ 3 / 3)) a = (-(a / (3 * p))) * (1 + cs / (k * a ^ 3 / 3)) := by
  have hder1 : HasDerivAt (fun p ↦ p * (cs + k * a ^ 3 / 3)) _ p :=
    (hasDerivAt_id' _).mul_const (cs + k * a ^ 3 / 3)
  have hder2 : HasDerivAt (fun a ↦ p * (cs + k * a ^ 3 / 3)) _ a :=
    (((((hasDerivAt_id' _).fun_pow 3).const_mul k).div_const 3).const_add cs).const_mul p
  rw [hder1.deriv, hder2.deriv]
  field_simp
  ring

/-- For the opening u = k·p·(a + b)³/3 of arms that yield at the tip, with p, a, k, b positive and ∂u/∂a ≠ 0, the ratio −(∂u/∂p)/(∂u/∂a) equals −(a + b)/(3p). -/
theorem crack_length_change_per_load_with_yielding_at_tip (p a k b : ℝ) (hp : 0 < p) (ha : 0 < a) (hk : 0 < k) (hb : 0 < b)
    (hne : deriv (fun a ↦ k * p * (a + b) ^ 3 / 3) a ≠ 0) :
    (-deriv (fun p ↦ k * p * (a + b) ^ 3 / 3) p) / deriv (fun a ↦ k * p * (a + b) ^ 3 / 3) a = (-(a + b)) / (3 * p) := by
  have hder1 : HasDerivAt (fun p ↦ k * p * (a + b) ^ 3 / 3) _ p :=
    (((hasDerivAt_id' _).const_mul k).mul_const ((a + b) ^ 3)).div_const 3
  have hder2 : HasDerivAt (fun a ↦ k * p * (a + b) ^ 3 / 3) _ a :=
    ((((hasDerivAt_id' _).add_const b).fun_pow 3).const_mul (k * p)).div_const 3
  rw [hder1.deriv, hder2.deriv]
  field_simp
  ring

end CrackGrowthFromLoadRelaxationOf
